import Mathlib

/-!
# Residual strain of a film relaxed by misfit dislocations

A strained film of thickness h lies on a relaxed substrate with the same isotropic elastic constants. Threading dislocation arms glide without friction until the net force on them vanishes; dislocation interactions are neglected. The residual strain is then ε = κ(b/h) ln(αh/b), with Burgers vector length b, core parameter α and κ = (4 − ν)/(16π(1 + ν)) for a Burgers vector at 60° to both the misfit line and its in-plane normal; ν is Poisson's ratio. At the critical thickness h_c, ε equals the misfit f (both positive magnitudes).

Lam is ln(αh_c/b), d is h/h_c − 1, and S is fh/(κb). The number a sets the core parameter at fixed h: α = (b/h)e^S(1 − a) in the second theorem, α = (ef/κ)(1 + a) in the third, where e is Euler's number.
-/

open Real

namespace ResidualStrainOfAFilmRelaxed

/-- At the critical thickness, the derivative of the relative residual strain ε/f with respect to the fractional excess thickness d is −(1 − 1/Lam). -/
theorem deriv_relative_strain_at_critical_thickness (Lam : ℝ) (hLam : 0 < Lam) :
    deriv (fun d ↦ (1 + log (1 + d) / Lam) / (1 + d)) 0 = -(1 - 1 / Lam) := by
  have hder : HasDerivAt (fun d ↦ (1 + log (1 + d) / Lam) / (1 + d)) _ 0 :=
    (((((hasDerivAt_id' _).const_add 1).log (by positivity)).div_const Lam).const_add 1).fun_div ((hasDerivAt_id' _).const_add 1) (by positivity)
  rw [hder.deriv]
  norm_num

/-- At the core parameter for which the residual strain equals the misfit, the derivative of ε/f with respect to the fractional reduction a of the core parameter is −1/S. -/
theorem deriv_relative_strain_at_onset_core_parameter (S : ℝ) (hS : 0 < S) :
    deriv (fun a ↦ 1 + log (1 - a) / S) 0 = (-1) / S := by
  have hder : HasDerivAt (fun a ↦ 1 + log (1 - a) / S) _ 0 :=
    ((((hasDerivAt_id' _).const_sub 1).log (by positivity)).div_const S).const_add 1
  rw [hder.deriv]
  ring

/-- At the core parameter α = ef/κ, the derivative of ε/f with respect to the fractional increase a of the core parameter is 1/S. -/
theorem deriv_relative_strain_at_core_parameter_e_mul_f_div_kappa (S : ℝ) (hS : 0 < S) :
    deriv (fun a ↦ log (exp 1 * S * (1 + a)) / S) 0 = 1 / S := by
  have hder : HasDerivAt (fun a ↦ log (exp 1 * S * (1 + a)) / S) _ 0 :=
    ((((hasDerivAt_id' _).const_add 1).const_mul (exp 1 * S)).log (by positivity)).div_const S
  rw [hder.deriv]
  field_simp
  ring

end ResidualStrainOfAFilmRelaxed
